import Mathlib

/-!
# Momentum-cutoff tail of the electron-gas correlation energy and its two-term fit

A homogeneous electron gas (atomic units) has spin densities nup, ndn and total density n. Its correlation energy per electron e(Q), in the direct random-phase approximation (dRPA) or with second-order screened exchange (SOSEX) added, keeps momentum transfers q<Q. Scattering a pair with momentum difference p costs Δ=q²+q·p; (qa,qb) and (pa,pb) are components of q and p in their plane. With v(q)=4π/q², va=v(q) and vb=v(|q+p|). For Δ≈q², the ring equation becomes b·s²=1−s, where b=4πn/q⁴ and s is one plus the ring amplitudes summed over one electron's occupied states.

The omitted energy is taken as T(Q)=e(∞)−e(Q)=A/Q³+B/Q⁵+C/Q⁷, with uu=A/Q₁³, ww=B/Q₁⁵, zz=C/Q₁⁷ at a reference cutoff Q₁. The two-term fit neglects C and determines uu and ww from the increments D₁=e(2Q₁)−e(Q₁) and D₂=e(4Q₁)−e(2Q₁). Finally, ua and ub are the magnitudes of uu in SOSEX and dRPA respectively; their ratio is the spin factor f.
-/

open Real

namespace MomentumCutoffTailOfTheElectron

/-- For b > 0, s = (√(1+4b) − 1)/(2b) solves the large-momentum ring equation b·s² = 1 − s. -/
theorem large_momentum_ring_equation_solution (b : ℝ) (hb : 0 < b) :
    b * ((√(1 + 4 * b) - 1) / (2 * b)) ^ 2 = 1 - (√(1 + 4 * b) - 1) / (2 * b) := by
  grind

/-- For positive spin densities, removing the same-spin share (nup² + ndn²)/n² from all pairs leaves the share 2·nup·ndn/n², where n = nup + ndn. -/
theorem one_minus_same_spin_share_eq_opposite_spin_share (nup ndn : ℝ) (hnup : 0 < nup) (hndn : 0 < ndn) :
    1 - (nup ^ 2 + ndn ^ 2) / (nup + ndn) ^ 2 = 2 * nup * ndn / (nup + ndn) ^ 2 := by
  field_simp
  ring

/-- For positive spin densities, the share 2·nup·ndn/n² of opposite-spin pairs equals (1 − ζ²)/2, where ζ = (nup − ndn)/n is the polarisation. -/
theorem opposite_spin_share_in_terms_of_polarisation (nup ndn : ℝ) (hnup : 0 < nup) (hndn : 0 < ndn) :
    2 * nup * ndn / (nup + ndn) ^ 2 = (1 - ((nup - ndn) / (nup + ndn)) ^ 2) / 2 := by
  field_simp
  ring

/-- The energy cost Δ = q² + q·p is unchanged when q is replaced by −(q+p), which swaps the two final states. -/
theorem excitation_energy_invariant_under_final_state_swap (qa qb pa pb : ℝ) :
    (qa + pa) ^ 2 + (qb + pb) ^ 2 - (qa + pa) * pa - (qb + pb) * pb = qa ^ 2 + qb ^ 2 + qa * pa + qb * pb := by
  ring

/-- The direct-minus-exchange factor va·(va − vb) of a same-spin pair and its counterpart with the final states swapped add up to the square (va − vb)². -/
theorem swapped_same_spin_terms_sum_to_square (va vb : ℝ) :
    va * (va - vb) + vb * (vb - va) = (va - vb) ^ 2 := by
  ring

/-- For the three-term tail, the increment D₁ = T(Q₁) − T(2Q₁) equals 7·uu/8 + 31·ww/32 + 127·zz/128. -/
theorem first_increment_from_tail_terms (uu ww zz : ℝ) :
    uu + ww + zz - (uu / 2 ^ 3 + ww / 2 ^ 5 + zz / 2 ^ 7) = 7 * uu / 8 + 31 * ww / 32 + 127 * zz / 128 := by
  ring

/-- For the three-term tail, the increment D₂ = T(2Q₁) − T(4Q₁) equals 7·uu/64 + 31·ww/1024 + 127·zz/128². -/
theorem second_increment_from_tail_terms (uu ww zz : ℝ) :
    uu / 2 ^ 3 + ww / 2 ^ 5 + zz / 2 ^ 7 - (uu / 4 ^ 3 + ww / 4 ^ 5 + zz / 4 ^ 7) = 7 * uu / 64 + 31 * ww / 1024 + 127 * zz / 128 ^ 2 := by
  ring

/-- For positive ua and ub, the squares of the partial derivatives of f = ua/ub with respect to ua and ub add up to (1 + f²)/ub². -/
theorem spin_factor_sum_of_squared_partial_derivatives (ua ub : ℝ) (hua : 0 < ua) (hub : 0 < ub) :
    (deriv (fun ua ↦ ua / ub) ua) ^ 2 + (deriv (fun ub ↦ ua / ub) ub) ^ 2 = (1 + (ua / ub) ^ 2) / ub ^ 2 := by
  have hder1 : HasDerivAt (fun ua ↦ ua / ub) _ ua :=
    (hasDerivAt_id' _).div_const ub
  have hder2 : HasDerivAt (fun ub ↦ ua / ub) _ ub :=
    (hasDerivAt_const _ ua).fun_div (hasDerivAt_id' _) (by positivity)
  rw [hder1.deriv, hder2.deriv]
  ring

/-- Applied to the increments of the three-term tail, the two-term estimate (8/21)(32·D₂ − D₁) of uu gives uu − 127·zz/448. -/
theorem fitted_leading_coefficient_shift_from_third_term (uu ww zz : ℝ) :
    8 / 21 * (32 * (7 * uu / 64 + 31 * ww / 1024 + 127 * zz / 128 ^ 2) - (7 * uu / 8 + 31 * ww / 32 + 127 * zz / 128)) = uu - 127 * zz / 448 := by
  ring

/-- Applied to the increments of the three-term tail, the two-term estimate (128/93)(D₁ − 8·D₂) of ww gives ww + 635·zz/496. -/
theorem fitted_second_coefficient_shift_from_third_term (uu ww zz : ℝ) :
    128 / 93 * (7 * uu / 8 + 31 * ww / 32 + 127 * zz / 128 - 8 * (7 * uu / 64 + 31 * ww / 1024 + 127 * zz / 128 ^ 2)) = ww + 635 * zz / 496 := by
  ring

/-- Applied to the increments of the three-term tail, the two-term estimate (39·D₂ − D₁)/217 of the energy omitted at 4Q₁ gives T(4Q₁) − 45·zz/(7·31·64). -/
theorem fitted_omitted_energy_shift_from_third_term (uu ww zz : ℝ) :
    (39 * (7 * uu / 64 + 31 * ww / 1024 + 127 * zz / 128 ^ 2) - (7 * uu / 8 + 31 * ww / 32 + 127 * zz / 128)) / 217 = uu / 4 ^ 3 + ww / 4 ^ 5 + zz / 4 ^ 7 - 45 * zz / (7 * 31 * 64) := by
  ring

end MomentumCutoffTailOfTheElectron
